import Mathlib

/-!
# Singlet channel function and cubic extrapolation of a triplet pair energy

Second-order electron pair energies in a central field are considered, in atomic units. For electron radii r₁ and r₂, let s = r₁ − r₂ and R = (r₁ + r₂)/2. For a partial wave of large angular momentum l, let k = (l + ½)/R. The singlet channel function obeys −h″ + k²h = exp(−k|s|), with decaying solution h = (1 + k|s|)exp(−k|s|)/(2k²).

X and Y are the cardinal numbers of two basis sets, giving pair energies E(X) and E(Y). The leading basis-set error is proportional to X⁻³ for a singlet and X⁻⁵ for a triplet. If a triplet energy follows E(X) = E(∞) + A·X⁻⁵, the cubic extrapolation (X³E(X) − Y³E(Y))/(X³ − Y³) differs from E(∞) by A times (1/X² − 1/Y²)/(X³ − Y³).
-/

open Real

namespace SingletChannelFunctionAndCubicExtrapolation

/-- For k > 0, the expression (1 + ks)exp(−ks)/(2k²), which is the singlet channel function for s ≥ 0, has zero derivative with respect to s at s = 0, where the two electron radii are equal. -/
theorem singlet_channel_branch_has_zero_slope_at_origin (k : ℝ) (hk : 0 < k) :
    deriv (fun s ↦ (1 + k * s) * exp ((-k) * s) / (2 * k ^ 2)) 0 = 0 := by
  have hder : HasDerivAt (fun s ↦ (1 + k * s) * exp ((-k) * s) / (2 * k ^ 2)) _ 0 :=
    ((((hasDerivAt_id' _).const_mul k).const_add 1).fun_mul ((hasDerivAt_id' _).const_mul (-k)).exp).div_const (2 * k ^ 2)
  rw [hder.deriv]
  ring

/-- For distinct positive cardinal numbers X and Y, the factor (1/X² − 1/Y²)/(X³ − Y³), which multiplies A in the error of a cubically extrapolated triplet energy, equals −(X + Y)/(X²Y²(X² + XY + Y²)). -/
theorem triplet_cubic_extrapolation_error_factor (X Y : ℝ) (hX : 0 < X) (hY : 0 < Y) (hne : X ^ 3 - Y ^ 3 ≠ 0) :
    (1 / X ^ 2 - 1 / Y ^ 2) / (X ^ 3 - Y ^ 3) = (-(X + Y)) / (X ^ 2 * Y ^ 2 * (X ^ 2 + X * Y + Y ^ 2)) := by
  field_simp
  ring

end SingletChannelFunctionAndCubicExtrapolation
